import Mathlib

/-!
# Vibrational conductance step of a one-level junction

A single spin-degenerate electronic level between two wide-band leads is coupled to one vibration. Electrons do not interact with each other, the leads are at zero temperature, and the vibration stays in its ground state. The coupling energy m is kept to second order; the vibrational energy and the bias energy are small compared with the total level width w.

The left and right leads contribute the widths gl and gr to w; if they are equal, each is s. At a given energy, fl and fr are the lead occupations, aa is the level's spectral function and nn its occupied part. The Fermi energy minus the level energy is d, and g is the squared modulus of the uncoupled Green's function at the Fermi energy. The elastic transmission without the vibration is tau (ts for equal widths), and tmax is its value at d = 0. The jump of dI/dV at the vibrational threshold, in units of 2e²/h, is step.
-/

open Real

namespace VibrationalConductanceStepOfAOne

/-- When the current contributions from the two leads into the level at one energy are combined with the opposite leads' widths as weights, the occupied part of the spectral function cancels. The result is the spectral function times the difference of the lead occupations and the factor gl·gr/w. -/
theorem occupied_part_cancels_in_weighted_current (gl gr fl fr aa nn w : ℝ) (hgl : 0 < gl) (hgr : 0 < gr) (ew : w = gl + gr) :
    (gr * gl * (fl * aa - nn) - gl * gr * (fr * aa - nn)) / w = gl * gr / w * (fl - fr) * aa := by
  subst ew
  ring

/-- The conductance step m²·gl·gr·g²·(1 − w²g/2) equals m²/(gl·gr)·tau²·(1 − 2·tau/tmax). -/
theorem step_from_transmission_and_its_maximum (gl gr m d w g step tau tmax : ℝ) (hgl : 0 < gl) (hgr : 0 < gr) (hm : 0 < m)
    (hne : d ^ 2 + w ^ 2 / 4 ≠ 0) (ew : w = gl + gr) (eg : g = 1 / (d ^ 2 + w ^ 2 / 4))
    (estep : step = m ^ 2 * gl * gr * g ^ 2 * (1 - w ^ 2 * g / 2)) (etau : tau = gl * gr * g)
    (etmax : tmax = 4 * gl * gr / w ^ 2) :
    step = m ^ 2 / (gl * gr) * tau ^ 2 * (1 - 2 * tau / tmax) := by
  subst etmax etau estep eg ew
  field_simp
  ring

/-- For two equal lead widths s, the expression for the conductance step becomes (m/s)²·ts²·(1 − 2·ts), where ts is the elastic transmission. -/
theorem step_from_transmission_for_equal_widths (m s d ts : ℝ) (hm : 0 < m) (hs : 0 < s) (hne : d ^ 2 + s ^ 2 ≠ 0)
    (hne1 : d ^ 2 + (s + s) ^ 2 / 4 ≠ 0) (ets : ts = s ^ 2 / (d ^ 2 + s ^ 2)) :
    m ^ 2 * s * s * (1 / (d ^ 2 + (s + s) ^ 2 / 4)) ^ 2 * (1 - (s + s) ^ 2 * (1 / (d ^ 2 + (s + s) ^ 2 / 4)) / 2) = (m / s) ^ 2 * ts ^ 2 * (1 - 2 * ts) := by
  subst ets
  field_simp
  ring

end VibrationalConductanceStepOfAOne
